import Mathlib

/-!
# Spectral weights in the total-moment sum rule: harmonic antiferromagnet and AKLT chain

For spins of length S, the dynamic structure factor, integrated over frequency, zone-averaged and summed over components, has total weight S(S+1). The theorems check algebra in two models, taking the physical expressions as given.

In the harmonic ground state of a collinear antiferromagnet, nb is the mean of the spin deviation n = S−Sᶻ in local axes. The Bragg weight is (S−nb)², the longitudinal (two-magnon) weight is nb(1+nb), and the transverse weight is S+2S·nb−⟨n²⟩. Wick's theorem gives ⟨n²⟩ = nb²+nb(1+nb).

In the ground state of the infinite spin-1 Affleck–Kennedy–Lieb–Tasaki (AKLT) chain with exchange J, q is the wave number times the spin spacing. The equal-time zz structure factor C(q) follows from summing a geometric series of spin correlations. The first energy moment of the zz spectrum is (20/27)(1−cos q), in units of J.
-/

open Real

namespace SpectralWeightsInTheTotalMoment

/-- With the Wick value ⟨n²⟩ = nb² + nb(1+nb), the transverse weight S + 2S·nb − ⟨n²⟩ equals (S−nb)(1+2nb). -/
theorem transverse_weight_factorizes (S nb : ℝ) (hS : 0 < S) (hnb : 0 < nb) :
    S + 2 * S * nb - (nb ^ 2 + nb * (1 + nb)) = (S - nb) * (1 + 2 * nb) := by
  ring

/-- The Bragg weight (S−nb)², the longitudinal weight nb(1+nb) and the transverse weight (S−nb)(1+2nb) add up to S(S+1). -/
theorem bragg_longitudinal_transverse_weights_sum_to_total (S nb : ℝ) (hS : 0 < S) (hnb : 0 < nb) :
    (S - nb) ^ 2 + nb * (1 + nb) + (S - nb) * (1 + 2 * nb) = S * (S + 1) := by
  ring

/-- The one-magnon weight S(1−nb/(2S))²(1+2nb), which includes the first 1/S correction to the amplitude, exceeds the transverse weight (S−nb)(1+2nb) by nb²(1+2nb)/(4S). -/
theorem one_magnon_weight_minus_transverse_weight (S nb : ℝ) (hS : 0 < S) (hnb : 0 < nb) :
    S * (1 - nb / (2 * S)) ^ 2 * (1 + 2 * nb) - (S - nb) * (1 + 2 * nb) = nb ^ 2 * (1 + 2 * nb) / (4 * S) := by
  field_simp
  ring

/-- The Bragg weight, the longitudinal weight and the leading-order one-magnon weight S(1+2nb) together exceed S(S+1) by nb(1+2nb). -/
theorem truncated_one_magnon_weight_overshoots_sum_rule (S nb : ℝ) (hS : 0 < S) (hnb : 0 < nb) :
    (S - nb) ^ 2 + nb * (1 + nb) + S * (1 + 2 * nb) - S * (S + 1) = nb * (1 + 2 * nb) := by
  ring

/-- The summed series 2/3 − (4/3)(1+3 cos q)/(5+3 cos q) for the AKLT structure factor C(q) simplifies to 2(1−cos q)/(5+3 cos q), here for q > 0. -/
theorem aklt_structure_factor_closed_form (q : ℝ) (hq : 0 < q) (hne : 5 + 3 * cos q ≠ 0) :
    2 / 3 - 4 / 3 * (1 + 3 * cos q) / (5 + 3 * cos q) = 2 * (1 - cos q) / (5 + 3 * cos q) := by
  field_simp
  ring

/-- For q > 0 with C(q) ≠ 0, the first moment (20/27)(1−cos q) divided by C(q) = 2(1−cos q)/(5+3 cos q) equals (10/27)(5+3 cos q). This ratio is the mean energy of the spectrum at q, in units of J. -/
theorem aklt_mean_energy_closed_form (q : ℝ) (hq : 0 < q) (hne : 2 * (1 - cos q) / (5 + 3 * cos q) ≠ 0)
    (hne1 : 5 + 3 * cos q ≠ 0) :
    20 / 27 * (1 - cos q) / (2 * (1 - cos q) / (5 + 3 * cos q)) = 10 / 27 * (5 + 3 * cos q) := by
  grind

end SpectralWeightsInTheTotalMoment
